import Mathlib

/-!
# Algebraic steps in the quadratic E⊗e Jahn–Teller problem of an octahedral complex

In an octahedral complex without spin–orbit coupling, an electronic E_g doublet couples to the e_g stretching vibration. The states transform like dth = 2z² − x² − y² and dep = √3(x² − y²), with x, y, z Cartesian coordinates along the bonds. The distortion Q_θ + iQ_ε has radius r and angle p. To second order in the distortion, the potential matrix has eigenvalues ½·Ks·r² ± r·√S2, the adiabatic surfaces, where S2 = f² + g²r² + 2fgr·cos 3p. Here Ks is the force constant, f > 0 the linear coupling and g > 0 the quadratic coupling (defined without a factor ½); k = Ks − 2g is assumed positive. Ea is the Jahn–Teller energy, the depth of the minima below the central degeneracy, and Da is the barrier between minima. The expressions for S2, Ea and Da enter as hypotheses.
-/

open Real

namespace AlgebraicStepsInTheQuadraticE

/-- The cyclic permutation z → x → y → z turns dth into 2x² − y² − z², which equals −dth/2 + (√3/2)·dep. -/
theorem d_theta_under_cyclic_permutation (x y z dep dth : ℝ) (edep : dep = √3 * (x ^ 2 - y ^ 2))
    (edth : dth = 2 * z ^ 2 - x ^ 2 - y ^ 2) :
    2 * x ^ 2 - y ^ 2 - z ^ 2 = (-dth) / 2 + √3 * dep / 2 := by
  subst edth edep
  field_simp
  rw [Real.sq_sqrt (by positivity)]
  ring

/-- The cyclic permutation z → x → y → z turns dep into √3(y² − z²), which equals −(√3/2)·dth − dep/2. -/
theorem d_epsilon_under_cyclic_permutation (x y z dep dth : ℝ) (edep : dep = √3 * (x ^ 2 - y ^ 2))
    (edth : dth = 2 * z ^ 2 - x ^ 2 - y ^ 2) :
    √3 * (y ^ 2 - z ^ 2) = (-√3) * dth / 2 - dep / 2 := by
  subst edth edep
  ring

/-- The radicand S2 in the splitting of the two adiabatic surfaces equals (f − gr)² + 2fgr(1 + cos 3p). -/
theorem splitting_radicand_eq_square_plus_angular_term (f g r p S2 : ℝ) (hf : 0 < f) (hg : 0 < g) (hr : 0 < r)
    (eS2 : S2 = f ^ 2 + g ^ 2 * r ^ 2 + 2 * f * g * r * cos (3 * p)) :
    S2 = (f - g * r) ^ 2 + 2 * f * g * r * (1 + cos (3 * p)) := by
  subst eS2
  ring

/-- With the Jahn–Teller energy Ea = f²/(2(Ks − 2g)), the barrier Da = 4g·Ea/(Ks + 2g) equals 2gf²/(Ks² − 4g²). -/
theorem barrier_in_terms_of_couplings_and_force_constant (k f g Ks Ea Da : ℝ) (hk : 0 < k) (hf : 0 < f) (hg : 0 < g) (hne : 2 * (Ks - 2 * g) ≠ 0)
    (hne1 : Ks ^ 2 - 4 * g ^ 2 ≠ 0) (eKs : Ks = k + 2 * g)
    (eEa : Ea = f ^ 2 / (2 * (Ks - 2 * g))) (eDa : Da = 4 * g * Ea / (Ks + 2 * g)) :
    Da = 2 * g * f ^ 2 / (Ks ^ 2 - 4 * g ^ 2) := by
  subst eDa eEa eKs
  grind

end AlgebraicStepsInTheQuadraticE
